import Mathlib

/-!
# Two steps toward the exchange energy of the uniform electron gas

Consider a uniform, nonrelativistic, spin-unpolarized electron gas in Hartree atomic units. Plane waves, each holding two electrons, fill a sphere whose radius is the Fermi wave number kF, so the density is n = kF³/(3π²). For two points a distance s apart, y = kF·s is the dimensionless separation, and the spin-summed density matrix is 3n·j₁(y)/y. The spherical Bessel functions are j₀(y) = sin y / y and j₁(y) = (sin y − y cos y)/y²; the symbol j1 denotes the value j₁(y).

The exchange energy per volume is −(9πn²/kF²) times the integral of j₁(y)²/y from 0 to ∞. Since j₀² + j₁² falls from 1 at the origin to 0 at infinity, the derivative identity below gives 1/4 for this integral, and hence −9πn²/(4kF²) for the exchange energy per volume. The theorems prove the derivative identity and the final substitution of the density.
-/

open Real

namespace TwoStepsTowardTheExchangeEnergy

/-- For y > 0, the derivative of j₀(y)² + j₁(y)² with respect to y equals −4·j₁(y)²/y. -/
theorem deriv_sum_of_squared_spherical_bessel_j0_j1 (y j1 : ℝ) (hy : 0 < y) (ej1 : j1 = (sin y - y * cos y) / y ^ 2) :
    deriv (fun y ↦ (sin y / y) ^ 2 + ((sin y - y * cos y) / y ^ 2) ^ 2) y = (-4) * j1 ^ 2 / y := by
  subst ej1
  have hder : HasDerivAt (fun y ↦ (sin y / y) ^ 2 + ((sin y - y * cos y) / y ^ 2) ^ 2) _ y :=
    (((hasDerivAt_id' _).sin.fun_div (hasDerivAt_id' _) (by positivity)).fun_pow 2).fun_add ((((hasDerivAt_id' _).sin.fun_sub ((hasDerivAt_id' _).fun_mul (hasDerivAt_id' _).cos)).fun_div ((hasDerivAt_id' _).fun_pow 2) (by positivity)).fun_pow 2)
  rw [hder.deriv]
  grind

/-- For kF > 0 and the density n = kF³/(3π²), the expression −9πn²/(4kF²) for the exchange energy per volume equals −kF⁴/(4π³). -/
theorem exchange_energy_density_in_terms_of_fermi_wave_number (kF : ℝ) (hkF : 0 < kF) :
    (-9) * π * (kF ^ 3 / (3 * π ^ 2)) ^ 2 / (4 * kF ^ 2) = (-kF ^ 4) / (4 * π ^ 3) := by
  field_simp
  ring

end TwoStepsTowardTheExchangeEnergy
